import Mathlib

/-!
# Fano profile of one discrete state in one continuum: slope and gap to 1 + q²

A discrete state of energy E₀ is coupled to one energy-normalised continuum |E⟩ by a real, nonzero matrix element V. The coupling gives it a shift F and a width Γ = 2πV². An operator T drives transitions from a state |i⟩ to lowest order, with real matrix elements. The cross section, divided by that of the uncoupled continuum, is the Fano profile f(x) = (q + x)²/(1 + x²).

Here x = 2(E − E₀ − F)/Γ is the reduced energy, and q = ⟨Φ|T|i⟩/(πV⟨E|T|i⟩) is the asymmetry parameter, where |Φ⟩ is the discrete state with its admixture of the continuum. The quantities q, F and Γ are taken as constant across the line. Both theorems assume q > 0; the hypotheses hne and hne1 say that the denominators are nonzero.
-/

open Real

namespace FanoProfileOfOneDiscreteState

/-- For q > 0, the derivative of the Fano profile (q + x)²/(1 + x²) with respect to the reduced energy x is 2(q + x)(1 − qx)/(1 + x²)². -/
theorem fano_profile_derivative (x q : ℝ) (hq : 0 < q) (hne : 1 + x ^ 2 ≠ 0) (hne1 : (1 + x ^ 2) ^ 2 ≠ 0) :
    deriv (fun x ↦ (q + x) ^ 2 / (1 + x ^ 2)) x = 2 * (q + x) * (1 - q * x) / (1 + x ^ 2) ^ 2 := by
  have hder : HasDerivAt (fun x ↦ (q + x) ^ 2 / (1 + x ^ 2)) _ x :=
    (((hasDerivAt_id' _).const_add q).fun_pow 2).fun_div (((hasDerivAt_id' _).fun_pow 2).const_add 1) hne
  rw [hder.deriv]
  ring

/-- For q > 0, subtracting the Fano profile at reduced energy x from 1 + q² leaves (1 − qx)²/(1 + x²). -/
theorem one_add_q_sq_sub_fano_profile (x q : ℝ) (hq : 0 < q) (hne : 1 + x ^ 2 ≠ 0) :
    1 + q ^ 2 - (q + x) ^ 2 / (1 + x ^ 2) = (1 - q * x) ^ 2 / (1 + x ^ 2) := by
  field_simp
  ring

end FanoProfileOfOneDiscreteState
